import Mathlib

/-!
# Blocked area fraction of a SiC body diode from forward-voltage drift

A SiC MOSFET body diode of area A obeys V = V₀ + a ln(J/J₀) + rJ at uniform current density J, with a = nkT/q (aa); leads add resistance R, and S = r/A + R. Stress completely blocks an area fraction f, leaving all parameters and temperature unchanged. The voltage drift at current I is then b + mI, with intercept b = aL (bb), L = ln[1/(1−f)] (LL), slope m = (r/A)g and g = f/(1−f); mm1 is m·I₁. Forward voltages at I₁, 4I₁, 16I₁ are x1, x2, x3 before stress; y1, y3 are those at I₁, 16I₁ after stress. D₁, D₂, D₃ denote the drifts at the three currents. Readings have independent errors of standard deviation σ, so a linear combination has variance σ² times its summed squared coefficients. cc is a voltage offset common to the readings after stress.
-/

open Real

namespace BlockedAreaFractionOfASic

/-- For a drift linear in current, the combination (16D₁ − D₃)/15 of the drifts at I₁ and 16I₁ equals the intercept b. -/
theorem intercept_from_outer_drifts (bb mm1 : ℝ) (hbb : 0 < bb) (hmm1 : 0 < mm1) :
    (16 * (bb + mm1) - (bb + 16 * mm1)) / 15 = bb := by
  ring

/-- For a drift linear in current, (D₃ − D₁)/15 equals m·I₁, the slope times the lowest current. -/
theorem slope_times_current_from_outer_drifts (bb mm1 : ℝ) (hbb : 0 < bb) (hmm1 : 0 < mm1) :
    (bb + 16 * mm1 - (bb + mm1)) / 15 = mm1 := by
  ring

/-- For a drift linear in current, the drift at 4I₁ is D₂ = (4D₁ + D₃)/5. -/
theorem middle_drift_is_weighted_mean_of_outer_drifts (bb mm1 : ℝ) (hbb : 0 < bb) (hmm1 : 0 < mm1) :
    bb + 4 * mm1 = (4 * (bb + mm1) + (bb + 16 * mm1)) / 5 := by
  ring

/-- The squared partial derivatives of the intercept estimate b = (16D₁ − D₃)/15 with respect to its four voltage readings sum to 514/225, the factor of σ² in the variance of b. -/
theorem intercept_sum_of_squared_sensitivities (x1 x3 y1 y3 : ℝ) (hx1 : 0 < x1) (hx3 : 0 < x3) (hy1 : 0 < y1) (hy3 : 0 < y3) :
    (deriv (fun x1 ↦ (16 * (y1 - x1) - (y3 - x3)) / 15) x1) ^ 2 + (deriv (fun x3 ↦ (16 * (y1 - x1) - (y3 - x3)) / 15) x3) ^ 2 + (deriv (fun y1 ↦ (16 * (y1 - x1) - (y3 - x3)) / 15) y1) ^ 2 + (deriv (fun y3 ↦ (16 * (y1 - x1) - (y3 - x3)) / 15) y3) ^ 2 = 514 / 225 := by
  have hder1 : HasDerivAt (fun x1 ↦ (16 * (y1 - x1) - (y3 - x3)) / 15) _ x1 :=
    ((((hasDerivAt_id' _).const_sub y1).const_mul 16).sub_const (y3 - x3)).div_const 15
  have hder2 : HasDerivAt (fun x3 ↦ (16 * (y1 - x1) - (y3 - x3)) / 15) _ x3 :=
    (((hasDerivAt_id' _).const_sub y3).const_sub (16 * (y1 - x1))).div_const 15
  have hder3 : HasDerivAt (fun y1 ↦ (16 * (y1 - x1) - (y3 - x3)) / 15) _ y1 :=
    ((((hasDerivAt_id' _).sub_const x1).const_mul 16).sub_const (y3 - x3)).div_const 15
  have hder4 : HasDerivAt (fun y3 ↦ (16 * (y1 - x1) - (y3 - x3)) / 15) _ y3 :=
    (((hasDerivAt_id' _).sub_const x3).const_sub (16 * (y1 - x1))).div_const 15
  rw [hder1.deriv, hder2.deriv, hder3.deriv, hder4.deriv]
  ring

/-- The squared partial derivatives of the estimate a = (5·x2 − 4·x1 − x3)/(3 ln 4) with respect to the three readings before stress sum to 14/(3 (ln 4)²), the factor of σ² in the variance of a. -/
theorem log_coefficient_sum_of_squared_sensitivities (x1 x2 x3 : ℝ) (hx1 : 0 < x1) (hx2 : 0 < x2) (hx3 : 0 < x3) (hne : 3 * log 4 ≠ 0)
    (hne1 : 3 * (log 4) ^ 2 ≠ 0) :
    (deriv (fun x1 ↦ (5 * x2 - 4 * x1 - x3) / (3 * log 4)) x1) ^ 2 + (deriv (fun x2 ↦ (5 * x2 - 4 * x1 - x3) / (3 * log 4)) x2) ^ 2 + (deriv (fun x3 ↦ (5 * x2 - 4 * x1 - x3) / (3 * log 4)) x3) ^ 2 = 14 / (3 * (log 4) ^ 2) := by
  have hder1 : HasDerivAt (fun x1 ↦ (5 * x2 - 4 * x1 - x3) / (3 * log 4)) _ x1 :=
    ((((hasDerivAt_id' _).const_mul 4).const_sub (5 * x2)).sub_const x3).div_const (3 * log 4)
  have hder2 : HasDerivAt (fun x2 ↦ (5 * x2 - 4 * x1 - x3) / (3 * log 4)) _ x2 :=
    ((((hasDerivAt_id' _).const_mul 5).sub_const (4 * x1)).sub_const x3).div_const (3 * log 4)
  have hder3 : HasDerivAt (fun x3 ↦ (5 * x2 - 4 * x1 - x3) / (3 * log 4)) _ x3 :=
    ((hasDerivAt_id' _).const_sub (5 * x2 - 4 * x1)).div_const (3 * log 4)
  rw [hder1.deriv, hder2.deriv, hder3.deriv]
  ring

/-- The products of the partial derivatives of the estimates of a and b, summed over their shared readings x1 and x3, give 7/(5 ln 4), the factor of σ² in the covariance of a and b. -/
theorem log_coefficient_and_intercept_sum_of_sensitivity_products (x1 x2 x3 y1 y3 : ℝ) (hx1 : 0 < x1) (hx2 : 0 < x2) (hx3 : 0 < x3) (hy1 : 0 < y1)
    (hy3 : 0 < y3) (hne : 3 * log 4 ≠ 0) (hne1 : 5 * log 4 ≠ 0) :
    deriv (fun x1 ↦ (5 * x2 - 4 * x1 - x3) / (3 * log 4)) x1 * deriv (fun x1 ↦ (16 * (y1 - x1) - (y3 - x3)) / 15) x1 + deriv (fun x3 ↦ (5 * x2 - 4 * x1 - x3) / (3 * log 4)) x3 * deriv (fun x3 ↦ (16 * (y1 - x1) - (y3 - x3)) / 15) x3 = 7 / (5 * log 4) := by
  have hder1 : HasDerivAt (fun x1 ↦ (5 * x2 - 4 * x1 - x3) / (3 * log 4)) _ x1 :=
    ((((hasDerivAt_id' _).const_mul 4).const_sub (5 * x2)).sub_const x3).div_const (3 * log 4)
  have hder2 : HasDerivAt (fun x1 ↦ (16 * (y1 - x1) - (y3 - x3)) / 15) _ x1 :=
    ((((hasDerivAt_id' _).const_sub y1).const_mul 16).sub_const (y3 - x3)).div_const 15
  have hder3 : HasDerivAt (fun x3 ↦ (5 * x2 - 4 * x1 - x3) / (3 * log 4)) _ x3 :=
    ((hasDerivAt_id' _).const_sub (5 * x2 - 4 * x1)).div_const (3 * log 4)
  have hder4 : HasDerivAt (fun x3 ↦ (16 * (y1 - x1) - (y3 - x3)) / 15) _ x3 :=
    (((hasDerivAt_id' _).const_sub y3).const_sub (16 * (y1 - x1))).div_const 15
  rw [hder1.deriv, hder2.deriv, hder3.deriv, hder4.deriv]
  ring

/-- The ratio of blocked to surviving area, g = exp(L) − 1, has logarithmic derivative (dg/dL)/g = 1/f, where f = 1 − exp(−L). -/
theorem log_derivative_of_area_ratio_is_inverse_blocked_fraction (LL : ℝ) (hLL : 0 < LL) (hne : exp LL - 1 ≠ 0) (hne1 : 1 - exp (-LL) ≠ 0) :
    deriv (fun LL ↦ exp LL - 1) LL / (exp LL - 1) = 1 / (1 - exp (-LL)) := by
  have hder : HasDerivAt (fun LL ↦ exp LL - 1) _ LL :=
    (hasDerivAt_id' _).exp.sub_const 1
  rw [hder.deriv]
  simp only [Real.exp_add, Real.exp_sub, Real.exp_neg]
  field_simp

/-- The squared partial derivatives of the estimate S·I₁ = (x1 − 2·x2 + x3)/9 of the resistive voltage drop at I₁ with respect to the three readings before stress sum to 6/81, the factor of σ² in the variance of S·I₁. -/
theorem resistive_drop_sum_of_squared_sensitivities (x1 x2 x3 : ℝ) (hx1 : 0 < x1) (hx2 : 0 < x2) (hx3 : 0 < x3) :
    (deriv (fun x1 ↦ (x1 - 2 * x2 + x3) / 9) x1) ^ 2 + (deriv (fun x2 ↦ (x1 - 2 * x2 + x3) / 9) x2) ^ 2 + (deriv (fun x3 ↦ (x1 - 2 * x2 + x3) / 9) x3) ^ 2 = 6 / 81 := by
  have hder1 : HasDerivAt (fun x1 ↦ (x1 - 2 * x2 + x3) / 9) _ x1 :=
    (((hasDerivAt_id' _).sub_const (2 * x2)).add_const x3).div_const 9
  have hder2 : HasDerivAt (fun x2 ↦ (x1 - 2 * x2 + x3) / 9) _ x2 :=
    ((((hasDerivAt_id' _).const_mul 2).const_sub x1).add_const x3).div_const 9
  have hder3 : HasDerivAt (fun x3 ↦ (x1 - 2 * x2 + x3) / 9) _ x3 :=
    ((hasDerivAt_id' _).const_add (x1 - 2 * x2)).div_const 9
  rw [hder1.deriv, hder2.deriv, hder3.deriv]
  ring

/-- With an offset c added to the intercept, the inferred blocked fraction 1 − exp(−(b + c)/a) has derivative exp(−b/a)/a with respect to c at c = 0, which is (1 − f)/a. -/
theorem blocked_fraction_sensitivity_to_voltage_offset (aa bb : ℝ) (haa : 0 < aa) (hbb : 0 < bb) :
    deriv (fun cc ↦ 1 - exp ((-(bb + cc)) / aa)) 0 = exp ((-bb) / aa) / aa := by
  have hder : HasDerivAt (fun cc ↦ 1 - exp ((-(bb + cc)) / aa)) _ 0 :=
    (((hasDerivAt_id' _).const_add bb).fun_neg.div_const aa).exp.const_sub 1
  rw [hder.deriv]
  ring

end BlockedAreaFractionOfASic
